import Mathlib

/-!
# Radial outflow of a liquid film in spin coating

A thin Newtonian liquid film of uniform thickness H lies on a wafer spinning at angular speed om. The liquid has density rh and constant viscosity et. Viscous and centrifugal forces balance, and other forces are omitted. At distance r from the rotation axis and height z above the wafer, the radial velocity is rh · om² · r · (H · z − z²/2) / et. Integrated over the film thickness, it gives the volume flux per unit circumference, rh · om² · r · H³ / (3 · et). All five quantities r, H, om, rh and et are positive.
-/

open Real

namespace RadialOutflowOfALiquidFilm

/-- The radial velocity given by the profile is zero at the wafer, z = 0. -/
theorem radial_velocity_zero_at_wafer (r H om rh et : ℝ) (hr : 0 < r) (hH : 0 < H) (hom : 0 < om) (hrh : 0 < rh) (het : 0 < et) :
    rh * om ^ 2 * r * (H * 0 - 0 ^ 2 / 2) / et = 0 := by
  ring

/-- The derivative of the radial velocity with respect to the height z is zero at the film surface, z = H. -/
theorem velocity_gradient_zero_at_film_surface (r H om rh et : ℝ) (hr : 0 < r) (hH : 0 < H) (hom : 0 < om) (hrh : 0 < rh) (het : 0 < et) :
    deriv (fun z ↦ rh * om ^ 2 * r * (H * z - z ^ 2 / 2) / et) H = 0 := by
  have hder : HasDerivAt (fun z ↦ rh * om ^ 2 * r * (H * z - z ^ 2 / 2) / et) _ H :=
    ((((hasDerivAt_id' _).const_mul H).fun_sub (((hasDerivAt_id' _).fun_pow 2).div_const 2)).const_mul (rh * om ^ 2 * r)).div_const et
  rw [hder.deriv]
  ring

/-- The divergence of the radial flux, which is the derivative of r times the flux with respect to r, divided by r, equals 2 · rh · om² · H³ / (3 · et). -/
theorem radial_flux_divergence_eq (r H om rh et : ℝ) (hr : 0 < r) (hH : 0 < H) (hom : 0 < om) (hrh : 0 < rh) (het : 0 < et) :
    deriv (fun r ↦ r * (rh * om ^ 2 * r * H ^ 3 / (3 * et))) r / r = 2 * rh * om ^ 2 * H ^ 3 / (3 * et) := by
  have hder : HasDerivAt (fun r ↦ r * (rh * om ^ 2 * r * H ^ 3 / (3 * et))) _ r :=
    (hasDerivAt_id' _).fun_mul ((((hasDerivAt_id' _).const_mul (rh * om ^ 2)).mul_const (H ^ 3)).div_const (3 * et))
  rw [hder.deriv]
  field_simp
  ring

end RadialOutflowOfALiquidFilm
